import Mathlib

/-!
# Impurities from a residual gas in a growing film

A flat film grows at constant speed V and takes up impurity atoms from a dilute ideal gas.

In the first model, impurity atoms float on the surface before the film buries them. Per area and time, G atoms enter the floating layer and V·sig/lam are buried. Here sig is the number of floating atoms per area at time t, and the length lam is the ratio of sig to the impurity density being buried. The surface is clean at time zero, G is constant, and no floating atom returns to the gas.

In the second model, a molecule is incorporated only if the kinetic energy of its motion along the surface normal exceeds the barrier Eb. The thermal energy q is the Boltzmann constant times the gas temperature. At fixed partial pressure and growth speed, the impurity density is proportional to exp(−Eb/q)/√q.
-/

open Real

namespace ImpuritiesFromAResidualGasIn

/-- If the areal density of floating impurity atoms follows G·lam/V·(1 − exp(−V·t/lam)), its time derivative equals the supply rate minus the burial rate. -/
theorem floating_layer_density_satisfies_supply_burial_balance (V G lam t sig : ℝ) (hV : 0 < V) (hG : 0 < G) (hlam : 0 < lam) (ht : 0 < t)
    (esig : sig = G * lam / V * (1 - exp ((-V) * t / lam))) :
    deriv (fun t ↦ G * lam / V * (1 - exp ((-V) * t / lam))) t = G - V * sig / lam := by
  subst esig
  have hder : HasDerivAt (fun t ↦ G * lam / V * (1 - exp ((-V) * t / lam))) _ t :=
    ((((hasDerivAt_id' _).const_mul (-V)).div_const lam).exp.const_sub 1).const_mul (G * lam / V)
  rw [hder.deriv]
  field_simp
  ring

/-- For an impurity density proportional to exp(−Eb/q)/√q, the derivative of its logarithm with respect to the logarithm of the thermal energy q is Eb/q − 1/2. -/
theorem impurity_density_log_derivative_in_thermal_energy (q Eb : ℝ) (hq : 0 < q) (hEb : 0 < Eb) :
    q * deriv (fun q ↦ log (exp ((-Eb) / q) / √q)) q = Eb / q - 1 / 2 := by
  have hder : HasDerivAt (fun q ↦ log (exp ((-Eb) / q) / √q)) _ q :=
    (((hasDerivAt_const _ (-Eb)).fun_div (hasDerivAt_id' _) (by positivity)).exp.fun_div ((hasDerivAt_id' _).sqrt (by positivity)) (by positivity)).log (by positivity)
  rw [hder.deriv]
  field_simp
  rw [Real.sq_sqrt (by positivity)]
  ring

end ImpuritiesFromAResidualGasIn
